import Mathlib

/-!
# Substitutional gold in silicon: derivatives of the defect balance

Gold in dislocation-free silicon is exchanged between mobile interstitials Au_i and immobile substitutional atoms Au_s by Au_i ⇌ Au_s + I and Au_i + V ⇌ Au_s, where I is a self-interstitial and V a vacancy. Both reactions are in local equilibrium with dilute mass action, and Au_i is everywhere at its equilibrium concentration. The defects are neutral, with constant diffusivities D_I and D_V, and have no bulk sources or sinks besides these reactions and mutual recombination.

u is the concentration of Au_s; cs, cv and ci are the equilibrium concentrations of Au_s, V and I. Mass action gives the vacancy concentration cv·u/cs and the self-interstitial concentration ci·cs/u. Further, z = u/cs is the normalised Au_s concentration, and dv = D_V·cv/cs and di = D_I·ci/cs are the defect diffusivities weighted by equilibrium concentration ratios.
-/

open Real

namespace SubstitutionalGoldInSiliconDerivativesOf

/-- With the defect concentrations given by mass action, the concentration of substitutional gold plus that of vacancies minus that of self-interstitials has the derivative 1 + cv/cs + ci·cs/u² with respect to the substitutional gold concentration u. -/
theorem deriv_gold_plus_vacancies_minus_interstitials (u cv ci cs : ℝ) (hu : 0 < u) (hcv : 0 < cv) (hci : 0 < ci) (hcs : 0 < cs) :
    deriv (fun u ↦ u + cv * u / cs - ci * cs / u) u = 1 + cv / cs + ci * cs / u ^ 2 := by
  have hder : HasDerivAt (fun u ↦ u + cv * u / cs - ci * cs / u) _ u :=
    ((hasDerivAt_id' _).fun_add (((hasDerivAt_id' _).const_mul cv).div_const cs)).fun_sub ((hasDerivAt_const _ (ci * cs)).fun_div (hasDerivAt_id' _) (by positivity))
  rw [hder.deriv]
  ring

/-- The weighted vacancy term dv·z minus the weighted self-interstitial term di/z has the derivative dv + di/z² with respect to the normalised substitutional gold concentration z. -/
theorem deriv_weighted_vacancy_minus_interstitial_term (dv di z : ℝ) (hdv : 0 < dv) (hdi : 0 < di) (hz : 0 < z) :
    deriv (fun z ↦ dv * z - di / z) z = dv + di / z ^ 2 := by
  have hder : HasDerivAt (fun z ↦ dv * z - di / z) _ z :=
    ((hasDerivAt_id' _).const_mul dv).fun_sub ((hasDerivAt_const _ di).fun_div (hasDerivAt_id' _) (by positivity))
  rw [hder.deriv]
  ring

end SubstitutionalGoldInSiliconDerivativesOf
